import Mathlib

/-!
# Shockley-Read-Hall lifetime as a function of injection

Carriers in a nondegenerate semiconductor in steady state recombine through a single level, whose change of charge is neglected. ne and pe are the equilibrium electron and hole densities, d the excess density of each. g and q = ne·pe/g are the electron and hole densities with the Fermi level at the trap level. t (electrons) and s (holes) are the inverse products of trap density and capture coefficient. F0 is the level's electron occupation, U the net electron capture rate, and Dn = s(ne+d+g) + t(pe+d+q).

With N = ne+pe, the ratios are x = d/N (injection level), a = g/N, f = pe/N and r = t/s. The reduced lifetime, d/U in units of s, is taken as y = [1−f+a+x+r(f+f(1−f)/a+x)]/(1+x). yL is its low-injection limit, Dl = 1+r−yL its high-injection limit minus yL, and Cc = 1−f+x+r(f+x).
-/

open Real

namespace ShockleyReadHallLifetimeAsA

/-- At the occupation F0 = [s(ne+d) + t·q]/Dn, the net electron capture rate equals the net hole capture rate. -/
theorem electron_and_hole_capture_rates_equal (ne pe g d s t q Dn F0 U : ℝ) (hne : 0 < ne) (hpe : 0 < pe) (hg : 0 < g) (hd : 0 < d)
    (hs : 0 < s) (ht : 0 < t) (eq : q = ne * pe / g)
    (eDn : Dn = s * (ne + d + g) + t * (pe + d + q)) (eF0 : F0 = (s * (ne + d) + t * q) / Dn)
    (eU : U = ((ne + d) * (1 - F0) - g * F0) / t) :
    U = ((pe + d) * F0 - q * (1 - F0)) / s := by
  subst eU eF0 eDn eq
  field_simp
  ring

/-- At the occupation F0 = [s(ne+d) + t·q]/Dn, the net electron capture rate is the excess of the electron-hole density product over its equilibrium value, divided by Dn. -/
theorem shockley_read_hall_rate (ne pe g d s t q Dn F0 U : ℝ) (hne : 0 < ne) (hpe : 0 < pe) (hg : 0 < g) (hd : 0 < d)
    (hs : 0 < s) (ht : 0 < t) (eq : q = ne * pe / g)
    (eDn : Dn = s * (ne + d + g) + t * (pe + d + q)) (eF0 : F0 = (s * (ne + d) + t * q) / Dn)
    (eU : U = ((ne + d) * (1 - F0) - g * F0) / t) :
    U = ((ne + d) * (pe + d) - ne * pe) / Dn := by
  subst eU eF0 eDn eq
  field_simp
  ring

/-- The derivative of the reduced lifetime with respect to the injection level x is Dl/(1+x)². -/
theorem lifetime_derivative_with_respect_to_injection (x r a f yL Dl : ℝ) (hx : 0 < x) (hr : 0 < r) (ha : 0 < a) (hf : 0 < f)
    (eyL : yL = 1 - f + a + r * (f + f * (1 - f) / a)) (eDl : Dl = 1 + r - yL) :
    deriv (fun x ↦ (1 - f + a + x + r * (f + f * (1 - f) / a + x)) / (1 + x)) x = Dl / (1 + x) ^ 2 := by
  subst eDl eyL
  have hder : HasDerivAt (fun x ↦ (1 - f + a + x + r * (f + f * (1 - f) / a + x)) / (1 + x)) _ x :=
    (((hasDerivAt_id' _).const_add (1 - f + a)).fun_add (((hasDerivAt_id' _).const_add (f + f * (1 - f) / a)).const_mul r)).fun_div ((hasDerivAt_id' _).const_add 1) (by positivity)
  rw [hder.deriv]
  ring

/-- The reduced lifetime equals its low-injection limit yL plus the linear term Dl·x and the exact remainder −Dl·x²/(1+x). -/
theorem lifetime_low_injection_expansion (x r a f yL Dl y : ℝ) (hx : 0 < x) (hr : 0 < r) (ha : 0 < a) (hf : 0 < f)
    (eyL : yL = 1 - f + a + r * (f + f * (1 - f) / a)) (eDl : Dl = 1 + r - yL)
    (ey : y = (1 - f + a + x + r * (f + f * (1 - f) / a + x)) / (1 + x)) :
    y = yL + Dl * x - Dl * x ^ 2 / (1 + x) := by
  subst ey eDl eyL
  field_simp
  ring

/-- The reduced lifetime equals its high-injection limit 1+r plus the correction −Dl/x and the exact remainder Dl/[x(1+x)]. -/
theorem lifetime_high_injection_expansion (x r a f yL Dl y : ℝ) (hx : 0 < x) (hr : 0 < r) (ha : 0 < a) (hf : 0 < f)
    (eyL : yL = 1 - f + a + r * (f + f * (1 - f) / a)) (eDl : Dl = 1 + r - yL)
    (ey : y = (1 - f + a + x + r * (f + f * (1 - f) / a + x)) / (1 + x)) :
    y = 1 + r - Dl / x + Dl / (x * (1 + x)) := by
  subst ey eDl eyL
  field_simp
  ring

/-- The high-injection limit of the reduced lifetime minus its low-injection limit factors as (a−f)[r(1−f)−a]/a. -/
theorem difference_of_lifetime_limits_factors (r a f yL Dl : ℝ) (hr : 0 < r) (ha : 0 < a) (hf : 0 < f)
    (eyL : yL = 1 - f + a + r * (f + f * (1 - f) / a)) (eDl : Dl = 1 + r - yL) :
    Dl = (a - f) * (r * (1 - f) - a) / a := by
  subst eDl eyL
  field_simp
  ring

/-- The reduced lifetime is [Cc + a + r·f(1−f)/a]/(1+x): a part independent of the level-position parameter a, a part proportional to a and a part proportional to 1/a. -/
theorem lifetime_dependence_on_level_position (x r a f Cc y : ℝ) (hx : 0 < x) (hr : 0 < r) (ha : 0 < a) (hf : 0 < f)
    (eCc : Cc = 1 - f + x + r * (f + x))
    (ey : y = (1 - f + a + x + r * (f + f * (1 - f) / a + x)) / (1 + x)) :
    y = (Cc + a + r * f * (1 - f) / a) / (1 + x) := by
  subst ey eCc
  ring

/-- At the capture ratio r = (1−f+a+x)/(f+f(1−f)/a+x), the reduced lifetime is twice (1−f+a+x)/(1+x), its value at r = 0. -/
theorem lifetime_doubles_at_capture_ratio_crossover (x a f : ℝ) (hx : 0 < x) (ha : 0 < a) (hf : 0 < f) (hne : f + f * (1 - f) / a + x ≠ 0) :
    (1 - f + a + x + (1 - f + a + x) / (f + f * (1 - f) / a + x) * (f + f * (1 - f) / a + x)) / (1 + x) = 2 * (1 - f + a + x) / (1 + x) := by
  grind

/-- At equilibrium hole fraction f = 0, the reduced lifetime is [1+a+(1+r)x]/(1+x). -/
theorem lifetime_at_n_type_end (x r a : ℝ) (hx : 0 < x) (hr : 0 < r) (ha : 0 < a) :
    (1 - 0 + a + x + r * (0 + 0 * (1 - 0) / a + x)) / (1 + x) = (1 + a + (1 + r) * x) / (1 + x) := by
  ring

/-- At equilibrium hole fraction f = 1, the reduced lifetime is [a+x+r(1+x)]/(1+x). -/
theorem lifetime_at_p_type_end (x r a : ℝ) (hx : 0 < x) (hr : 0 < r) (ha : 0 < a) :
    (1 - 1 + a + x + r * (1 + 1 * (1 - 1) / a + x)) / (1 + x) = (a + x + r * (1 + x)) / (1 + x) := by
  ring

end ShockleyReadHallLifetimeAsA
